import Mathlib

/-!
# Thermal creep and slip flow in a gas-filled tube

A dilute ideal gas fills a long, closed tube whose wall temperature T rises along the axis x. The flow is slow and steady, and the wall reflects molecules diffusely.

In the kinetic model, collisions relax the shear stress at the rate ν and the translational heat flux at 2ν/3. The relative deviation from the local Maxwell distribution contains the heat-flux term b c_x (c² − 5)/2, where c is the molecular velocity relative to the gas, in units of w = √(kT/m), with molecular mass m. X stands for (w/(νT)) dT/dx.

For the flow, a is the inner radius of the tube, r the distance from the axis, eta the viscosity, grad the axial pressure gradient dp/dx, lam the mean free path (eta/p)√(πkT/(2m)), and uc the thermal creep velocity along the wall, positive towards the hot end.
-/

open Real

namespace ThermalCreepAndSlipFlowIn

/-- The heat-flux coefficient b = −(3/2)X satisfies the self-consistency condition b/3 − X = b of the relaxation model. -/
theorem heat_flux_coefficient_self_consistent (X : ℝ) (hX : 0 < X) :
    (-3) / 2 * X / 3 - X = (-3) / 2 * X := by
  ring

/-- The axial velocity profile uc − lam·a·grad/(2·eta) − grad·(a² − r²)/(4·eta) satisfies the wall condition with creep and slip: at r = a, the velocity equals uc minus lam times its derivative with respect to r. -/
theorem velocity_profile_satisfies_creep_slip_condition (a eta grad lam uc : ℝ) (ha : 0 < a) (heta : 0 < eta) (hgrad : 0 < grad) (hlam : 0 < lam)
    (huc : 0 < uc) :
    uc - lam * a * grad / (2 * eta) - grad * (a ^ 2 - a ^ 2) / (4 * eta) = uc - lam * deriv (fun r ↦ uc - lam * a * grad / (2 * eta) - grad * (a ^ 2 - r ^ 2) / (4 * eta)) a := by
  have hder : HasDerivAt (fun r ↦ uc - lam * a * grad / (2 * eta) - grad * (a ^ 2 - r ^ 2) / (4 * eta)) _ a :=
    (((((hasDerivAt_id' _).fun_pow 2).const_sub (a ^ 2)).const_mul grad).div_const (4 * eta)).const_sub (uc - lam * a * grad / (2 * eta))
  rw [hder.deriv]
  ring

end ThermalCreepAndSlipFlowIn
